import Mathlib

/-!
# Two algebraic steps in the second-order exchange energy of the electron gas

The second-order exchange energy of the three-dimensional electron gas is an integral over excitations of two electrons from occupied momenta k and k+q+p to empty momenta k+q and k+p. Here q is the direct and p the exchange momentum transfer. In Hartree atomic units an electron of momentum k has kinetic energy k²/2, and the energy denominator is the kinetic energy of the excitation. The real numbers ka, qa and pa are the components of k, q and p along one Cartesian axis.

Evaluating the exchange energy in closed form leads to the integral Y = −∫₀¹ ln x · ln(1+x)/(1−x) dx, into which one inserts ln(1+x) = ∫₀¹ x/(1+xt) dt. The symbols x and t are these two dimensionless integration variables.
-/

open Real

namespace TwoAlgebraicStepsInTheSecond

/-- The contribution of one Cartesian axis to the kinetic energy of the excitation equals −qa·pa, minus the product of the two momentum transfers along that axis, whatever the value of ka. -/
theorem excitation_energy_along_axis_eq_neg_product_of_transfers (ka qa pa : ℝ) :
    ((ka + qa) ^ 2 + (ka + pa) ^ 2 - ka ^ 2 - (ka + qa + pa) ^ 2) / 2 = (-qa) * pa := by
  ring

/-- For positive x and t with x ≠ 1, the rational factor x/((1−x)(1+xt)) in the integrand of Y equals the difference 1/(1−x) − 1/(1+xt) divided by 1+t. -/
theorem exchange_integrand_factor_partial_fractions (x t : ℝ) (hx : 0 < x) (ht : 0 < t) (hne : (1 - x) * (1 + x * t) ≠ 0) (hne1 : 1 - x ≠ 0) :
    x / ((1 - x) * (1 + x * t)) = (1 / (1 - x) - 1 / (1 + x * t)) / (1 + t) := by
  field_simp
  ring

end TwoAlgebraicStepsInTheSecond
